import Mathlib

/-!
# Cyclotron absorption in one pass from the low-field side

A small-amplitude right-hand wave of angular frequency ω travels along a magnetic field toward electron cyclotron resonance from the low-field side. The electrons are cold and uniform, with plasma frequency ωₚ, and the ions are fixed. The cyclotron frequency is ω(1 + az), with z the position along the field and a > 0. Nothing returns from the high-field side, and the collision frequency tends to zero from above.

The symbol yy is the Budden parameter η = ωₚ²/(ωca), with c the speed of light. The symbol Tq is the tunnelling factor T = exp(−πη). The theorems take as given, from the solution of the wave equation, that a fraction T of the incident power is transmitted and a fraction (1 − T)² is reflected. The absorbed fraction is the remainder, 1 − T − (1 − T)² = T(1 − T).
-/

open Real

namespace CyclotronAbsorptionInOnePassFrom

/-- For a positive tunnelling factor T, the absorbed fraction 1 − T − (1 − T)² equals 1/4 − (T − 1/2)². -/
theorem absorbed_fraction_eq_quarter_sub_square (Tq : ℝ) (hTq : 0 < Tq) :
    1 - Tq - (1 - Tq) ^ 2 = 1 / 4 - (Tq - 1 / 2) ^ 2 := by
  ring

/-- For η > 0, the derivative of the absorbed fraction T(1 − T) with respect to the Budden parameter η is πT(2T − 1), where T = exp(−πη). -/
theorem deriv_absorbed_fraction_wrt_budden_parameter (yy : ℝ) (hyy : 0 < yy) :
    deriv (fun yy ↦ exp ((-π) * yy) * (1 - exp ((-π) * yy))) yy = π * exp ((-π) * yy) * (2 * exp ((-π) * yy) - 1) := by
  have hder : HasDerivAt (fun yy ↦ exp ((-π) * yy) * (1 - exp ((-π) * yy))) _ yy :=
    ((hasDerivAt_id' _).const_mul (-π)).exp.fun_mul (((hasDerivAt_id' _).const_mul (-π)).exp.const_sub 1)
  rw [hder.deriv]
  ring

end CyclotronAbsorptionInOnePassFrom
